import Mathlib

/-!
# Local phases of two exchange-coupled electron spins

Two electron spins have the Hamiltonian H = Je(S₁·S₂ − 1/4) + ε₁S₁ᶻ + ε₂S₂ᶻ, with dimensionless spin operators. Je is the exchange energy, Eb = (ε₁ + ε₂)/2 the mean Zeeman splitting, Dg = ε₁ − ε₂ the difference of the splittings, and Om = √(Dg² + Je²). Thus ε₁ = Eb + Dg/2 and ε₂ = Eb − Dg/2. Je, Dg and Eb are positive and constant over a duration t > 0.

The levels, labelled by the product states they become as Je → 0 (first arrow for spin 1), are taken as given: E(↑↑) = Eb, E(↑↓) = (−Je + Om)/2 and E(↓↑) = (−Je − Om)/2. The local z phases of spins 1 and 2 are α₁ = [E(↓↑) − E(↑↑)]t/ħ and α₂ = [E(↑↓) − E(↑↑)]t/ħ. The theorems are algebraic decompositions of ħα₁ and ħα₂.
-/

open Real

namespace LocalPhasesOfTwoExchangeCoupled

/-- The level difference E(↓↑) − E(↑↑) times t equals the free precession term −ε₁t of spin 1, minus the exchange term Je·t/2, minus the term (Om − Dg)t/2. -/
theorem spin_one_local_phase_decomposition (Je Dg Eb t Om : ℝ) (hJe : 0 < Je) (hDg : 0 < Dg) (hEb : 0 < Eb) (ht : 0 < t)
    (eOm : Om = √(Dg ^ 2 + Je ^ 2)) :
    (((-Je) - Om) / 2 - Eb) * t = (-(Eb + Dg / 2)) * t - Je * t / 2 - (Om - Dg) * t / 2 := by
  subst eOm
  ring

/-- The level difference E(↑↓) − E(↑↑) times t equals the free precession term −ε₂t of spin 2, minus the exchange term Je·t/2, plus the term (Om − Dg)t/2. -/
theorem spin_two_local_phase_decomposition (Je Dg Eb t Om : ℝ) (hJe : 0 < Je) (hDg : 0 < Dg) (hEb : 0 < Eb) (ht : 0 < t)
    (eOm : Om = √(Dg ^ 2 + Je ^ 2)) :
    (((-Je) + Om) / 2 - Eb) * t = (-(Eb - Dg / 2)) * t - Je * t / 2 + (Om - Dg) * t / 2 := by
  subst eOm
  ring

end LocalPhasesOfTwoExchangeCoupled
